import Mathlib

/-!
# Crystal-field splitting of the Ni²⁺ d level in rock-salt NiO

The five d orbitals of Ni²⁺ share one radial function and are shifted, to first order, by the axially symmetric potentials of the surrounding ions. For one such ion, Isg, Ipi and Idl are the diagonal matrix elements of its potential energy for |m| = 0, 1, 2 about its axis. With its direction cosines (λ, μ, ν) along the cube edges, p = λ²μ² + μ²ν² + ν²λ². Te and Tt are the traces of this potential energy over the e_g and t₂g orbitals; their Slater–Koster expressions are taken as given. In cubic symmetry the e_g and t₂g shifts are the sums over ions of Te/2 and Tt/3. The six equivalent nearest neighbours have p = 0. Finally, rs, rp and rd are the σ, π and δ angular densities, normalised on −1 ≤ x ≤ 1, where x is the cosine of the electron's angle from the ion's axis.
-/

open Real

namespace CrystalFieldSplittingOfTheNi

/-- The e_g and t₂g traces of one ion's potential energy add up to Isg + 2 Ipi + 2 Idl, whatever the direction parameter p. -/
theorem eg_and_t2g_traces_sum_independent_of_direction (p Isg Ipi Idl Te Tt : ℝ) (eTe : Te = (1 - 3 * p) * Isg + 4 * p * Ipi + (1 - p) * Idl)
    (eTt : Tt = 3 * p * Isg + (2 - 4 * p) * Ipi + (1 + p) * Idl) :
    Te + Tt = Isg + 2 * Ipi + 2 * Idl := by
  subst eTt eTe
  ring

/-- One ion's contribution Te/2 − Tt/3 to the splitting between e_g and t₂g is one sixth of the product of the geometric factor 1 − 5p and the combination 3 Isg − 4 Ipi + Idl. -/
theorem single_ion_splitting_factorises (p Isg Ipi Idl Te Tt : ℝ) (eTe : Te = (1 - 3 * p) * Isg + 4 * p * Ipi + (1 - p) * Idl)
    (eTt : Tt = 3 * p * Isg + (2 - 4 * p) * Ipi + (1 + p) * Idl) :
    Te / 2 - Tt / 3 = (1 - 5 * p) * (3 * Isg - 4 * Ipi + Idl) / 6 := by
  subst eTt eTe
  ring

/-- The σ angular density plus twice the π density and twice the δ density equals 5/2 at every angle. -/
theorem d_angular_densities_sum_to_constant (x rd rp rs : ℝ) (erd : rd = 15 / 16 * (1 - x ^ 2) ^ 2)
    (erp : rp = 15 / 4 * x ^ 2 * (1 - x ^ 2)) (ers : rs = 5 / 8 * (3 * x ^ 2 - 1) ^ 2) :
    rs + 2 * rp + 2 * rd = 5 / 2 := by
  subst ers erp erd
  ring

/-- For six octahedral neighbours, the e_g shift, six times half the e_g trace at p = 0, equals 3 Isg + 3 Idl. -/
theorem eg_shift_from_six_octahedral_neighbours (Isg Ipi Idl : ℝ) :
    6 * ((1 - 3 * 0) * Isg + 4 * 0 * Ipi + (1 - 0) * Idl) / 2 = 3 * Isg + 3 * Idl := by
  ring

/-- For six octahedral neighbours, the t₂g shift, six times a third of the t₂g trace at p = 0, equals 4 Ipi + 2 Idl. -/
theorem t2g_shift_from_six_octahedral_neighbours (Isg Ipi Idl : ℝ) :
    6 * (3 * 0 * Isg + (2 - 4 * 0) * Ipi + (1 + 0) * Idl) / 3 = 4 * Ipi + 2 * Idl := by
  ring

end CrystalFieldSplittingOfTheNi
